import Mathlib

/-!
# Kinematic waves and Frank's theorems for a growing crystal surface

A crystal surface with uniform cross-section grows along its normal at a rate set by orientation alone. Angles th, th1, th2 tilt the outward normal sideways from the vertical. The slowness vector is the unit normal divided by the rate. One model rate is Rth = 1 + b sin² th in scaled units, with derivative dR with respect to th; a point of fixed orientation has velocity (vx, vz), sideways and upward. An edge between th1 and th2, with normal rates R1 and R2, has velocity (Wx, Wz). Time is y; x is the sideways distance from the initial edge or, for a rounded shoulder, from the adjoining flat top. In the shoulder model, slope p rises vertically at g1 − g2 p². The shoulder has initial width Ls and downward slope increasing linearly outward from 0 to ps; u is slope divided by ps.
-/

open Real

namespace KinematicWavesAndFrankSTheorems

/-- For the model rate 1 + b sin² th, the velocity of a point of fixed orientation is perpendicular to the derivative of the slowness vector with respect to th. -/
theorem fixed_orientation_velocity_perp_slowness_tangent (th b Rth dR vx vz : ℝ) (hth : 0 < th) (hb : 0 < b) (hne : 1 + b * (sin th) ^ 2 ≠ 0)
    (eRth : Rth = 1 + b * (sin th) ^ 2) (edR : dR = deriv (fun th ↦ 1 + b * (sin th) ^ 2) th)
    (evx : vx = Rth * sin th + dR * cos th) (evz : vz = Rth * cos th - dR * sin th) :
    vx * deriv (fun th ↦ sin th / (1 + b * (sin th) ^ 2)) th + vz * deriv (fun th ↦ cos th / (1 + b * (sin th) ^ 2)) th = 0 := by
  subst evz evx edR eRth
  have hder1 : HasDerivAt (fun th ↦ 1 + b * (sin th) ^ 2) _ th :=
    (((hasDerivAt_id' _).sin.fun_pow 2).const_mul b).const_add 1
  have hder2 : HasDerivAt (fun th ↦ sin th / (1 + b * (sin th) ^ 2)) _ th :=
    (hasDerivAt_id' _).sin.fun_div ((((hasDerivAt_id' _).sin.fun_pow 2).const_mul b).const_add 1) hne
  have hder3 : HasDerivAt (fun th ↦ cos th / (1 + b * (sin th) ^ 2)) _ th :=
    (hasDerivAt_id' _).cos.fun_div ((((hasDerivAt_id' _).sin.fun_pow 2).const_mul b).const_add 1) hne
  rw [hder1.deriv, hder2.deriv, hder3.deriv]
  ring

/-- The edge velocity with the given components Wx and Wz is perpendicular to the chord joining the slowness vectors of the two adjoining orientations. -/
theorem edge_velocity_perp_slowness_chord (th1 th2 R1 R2 Wx Wz : ℝ) (hth1 : 0 < th1) (hth2 : 0 < th2) (hR1 : 0 < R1) (hR2 : 0 < R2)
    (hne : sin (th2 - th1) ≠ 0) (eWx : Wx = (R2 * cos th1 - R1 * cos th2) / sin (th2 - th1))
    (eWz : Wz = (R1 * sin th2 - R2 * sin th1) / sin (th2 - th1)) :
    Wx * (sin th2 / R2 - sin th1 / R1) + Wz * (cos th2 / R2 - cos th1 / R1) = 0 := by
  subst eWz eWx
  field_simp
  ring

/-- In scaled units, the step density √(x/y) satisfies the kinematic wave equation with wave speed x/y. -/
theorem sqrt_profile_satisfies_kinematic_wave_equation (x y : ℝ) (hx : 0 < x) (hy : 0 < y) :
    deriv (fun y ↦ √(x / y)) y + x / y * deriv (fun x ↦ √(x / y)) x = 0 := by
  have hder1 : HasDerivAt (fun y ↦ √(x / y)) _ y :=
    ((hasDerivAt_const _ x).fun_div (hasDerivAt_id' _) (by positivity)).sqrt (by positivity)
  have hder2 : HasDerivAt (fun x ↦ √(x / y)) _ x :=
    ((hasDerivAt_id' _).div_const y).sqrt (by positivity)
  rw [hder1.deriv, hder2.deriv]
  ring

/-- The slope profile ps x / (Ls − 2 g2 ps y) satisfies the conservation law in which the vertical growth rate g1 − g2 p² plays the part of the flux. -/
theorem shoulder_slope_satisfies_conservation_law (x y g1 g2 ps Ls : ℝ) (hx : 0 < x) (hy : 0 < y) (hg1 : 0 < g1) (hg2 : 0 < g2)
    (hps : 0 < ps) (hLs : 0 < Ls) (hne : Ls - 2 * g2 * ps * y ≠ 0) :
    deriv (fun y ↦ ps * x / (Ls - 2 * g2 * ps * y)) y + deriv (fun x ↦ g1 - g2 * (ps * x / (Ls - 2 * g2 * ps * y)) ^ 2) x = 0 := by
  have hder1 : HasDerivAt (fun y ↦ ps * x / (Ls - 2 * g2 * ps * y)) _ y :=
    (hasDerivAt_const _ (ps * x)).fun_div (((hasDerivAt_id' _).const_mul (2 * g2 * ps)).const_sub Ls) hne
  have hder2 : HasDerivAt (fun x ↦ g1 - g2 * (ps * x / (Ls - 2 * g2 * ps * y)) ^ 2) _ x :=
    (((((hasDerivAt_id' _).const_mul ps).div_const (Ls - 2 * g2 * ps * y)).fun_pow 2).const_mul g2).const_sub g1
  rw [hder1.deriv, hder2.deriv]
  grind

/-- A point of fixed slope u ps starts Ls ps u²/2 below the flat top and rises at the rate g1 + g2 (u ps)². After the time Ls / (2 g2 ps) it is level with the flat top, which rises at the rate g1. -/
theorem shoulder_point_level_with_flat_top (g1 g2 ps Ls u : ℝ) (hg1 : 0 < g1) (hg2 : 0 < g2) (hps : 0 < ps) (hLs : 0 < Ls)
    (hu : 0 < u) :
    (g1 + g2 * (u * ps) ^ 2) * Ls / (2 * g2 * ps) - Ls * ps * u ^ 2 / 2 = g1 * Ls / (2 * g2 * ps) := by
  field_simp
  ring

end KinematicWavesAndFrankSTheorems
